import Mathlib

/-!
# Gibbs energy of a Frenkel pair in a crystal with free energy quadratic in volume

A model crystal of Nn formula units is held at temperature Tm and hydrostatic pressure p, without or with one oxygen Frenkel pair on specified sites. At volume w per formula unit, the perfect crystal is assumed to have the Helmholtz energy kap·(w − wr)²/2 − b·Tm·(w − wr) − cv·Tm·log(Tm/th) per formula unit. The pair adds en − sig·Tm − lam·(w − wr) to the Helmholtz energy of the whole crystal. Here wr is a reference volume per formula unit, th a reference temperature, and kap, b, cv, en, sig and lam are positive constants. The volumes per formula unit are w0 = wr + (b·Tm − p)/kap for the perfect crystal and w1 = w0 + lam/(Nn·kap) for the crystal with the pair. Gd is the Gibbs energy of the whole crystal with the pair at w1 minus that of the perfect crystal at w0.
-/

open Real

namespace GibbsEnergyOfAFrenkelPair

/-- At w0, the derivative of the perfect crystal's Helmholtz energy per formula unit with respect to the volume per formula unit equals −p. -/
theorem perfect_crystal_equilibrium_at_w0 (wr kap b Tm p cv th w0 : ℝ) (hwr : 0 < wr) (hkap : 0 < kap) (hb : 0 < b) (hTm : 0 < Tm)
    (hp : 0 < p) (hcv : 0 < cv) (hth : 0 < th) (ew0 : w0 = wr + (b * Tm - p) / kap) :
    deriv (fun w ↦ kap * (w - wr) ^ 2 / 2 - b * Tm * (w - wr) - cv * Tm * log (Tm / th)) w0 = -p := by
  subst ew0
  have hder : HasDerivAt (fun w ↦ kap * (w - wr) ^ 2 / 2 - b * Tm * (w - wr) - cv * Tm * log (Tm / th)) _ (wr + (b * Tm - p) / kap) :=
    ((((((hasDerivAt_id' _).sub_const wr).fun_pow 2).const_mul kap).div_const 2).fun_sub (((hasDerivAt_id' _).sub_const wr).const_mul (b * Tm))).sub_const (cv * Tm * log (Tm / th))
  rw [hder.deriv]
  grind

/-- At w1, the derivative of the Helmholtz energy per formula unit of the crystal with one Frenkel pair, with respect to the volume per formula unit, equals −p. -/
theorem crystal_with_pair_equilibrium_at_w1 (wr kap b lam Tm p sig en Nn cv th w0 w1 : ℝ) (hwr : 0 < wr) (hkap : 0 < kap)
    (hb : 0 < b) (hlam : 0 < lam) (hTm : 0 < Tm) (hp : 0 < p) (hsig : 0 < sig) (hen : 0 < en)
    (hNn : 0 < Nn) (hcv : 0 < cv) (hth : 0 < th) (ew0 : w0 = wr + (b * Tm - p) / kap)
    (ew1 : w1 = w0 + lam / (Nn * kap)) :
    deriv (fun w ↦ kap * (w - wr) ^ 2 / 2 - b * Tm * (w - wr) - cv * Tm * log (Tm / th) + (en - sig * Tm - lam * (w - wr)) / Nn) w1 = -p := by
  subst ew1 ew0
  have hder : HasDerivAt (fun w ↦ kap * (w - wr) ^ 2 / 2 - b * Tm * (w - wr) - cv * Tm * log (Tm / th) + (en - sig * Tm - lam * (w - wr)) / Nn) _ (wr + (b * Tm - p) / kap + lam / (Nn * kap)) :=
    (((((((hasDerivAt_id' _).sub_const wr).fun_pow 2).const_mul kap).div_const 2).fun_sub (((hasDerivAt_id' _).sub_const wr).const_mul (b * Tm))).sub_const (cv * Tm * log (Tm / th))).fun_add (((((hasDerivAt_id' _).sub_const wr).const_mul lam).const_sub (en - sig * Tm)).div_const Nn)
  rw [hder.deriv]
  grind

/-- The Gibbs energy difference Gd between the crystal with one Frenkel pair and the perfect crystal equals en − sig·Tm − lam·(b·Tm − p)/kap − lam²/(2·Nn·kap). -/
theorem frenkel_pair_gibbs_energy_closed_form (wr kap b lam Tm p sig en Nn cv th w0 w1 Gd : ℝ) (hwr : 0 < wr) (hkap : 0 < kap)
    (hb : 0 < b) (hlam : 0 < lam) (hTm : 0 < Tm) (hp : 0 < p) (hsig : 0 < sig) (hen : 0 < en)
    (hNn : 0 < Nn) (hcv : 0 < cv) (hth : 0 < th) (ew0 : w0 = wr + (b * Tm - p) / kap)
    (ew1 : w1 = w0 + lam / (Nn * kap))
    (eGd : Gd = Nn * (kap * (w1 - wr) ^ 2 / 2 - b * Tm * (w1 - wr) - cv * Tm * log (Tm / th) + p * w1) + (en - sig * Tm - lam * (w1 - wr)) - Nn * (kap * (w0 - wr) ^ 2 / 2 - b * Tm * (w0 - wr) - cv * Tm * log (Tm / th) + p * w0)) :
    Gd = en - sig * Tm - lam * (b * Tm - p) / kap - lam ^ 2 / (2 * Nn * kap) := by
  subst eGd ew1 ew0
  field_simp
  ring

end GibbsEnergyOfAFrenkelPair
